import Mathlib

/-!
# Capillary bridge between a sphere and a flat: meniscus profile and force

A liquid bridge in equilibrium with its vapour joins a rigid, smooth sphere to a flat. It is symmetric about the vertical axis, and gravity is neglected. The Kelvin length rk is the surface tension ga divided by the pressure deficit of the liquid against the vapour.

The meniscus profile is followed from the flat up to the sphere. On it, y is the angle of the tangent against the outward horizontal, and u is the distance from the axis divided by rk. The constant f is the attractive capillary force divided by π·ga·rk.

In the force law, which is the leading order for rk small against the sphere radius Rs, Dg is the smallest gap between the solids and t is the contact angle, equal on both solids.
-/

open Real

namespace CapillaryBridgeBetweenASphereAnd

/-- At fixed scaled force f, the scaled meniscus radius u = √(f + sin² y) − sin y has the derivative −cos y / (1 + sin y / u) with respect to the tangent angle y. -/
theorem deriv_scaled_radius_wrt_tangent_angle (f y u : ℝ) (hf : 0 < f) (hy : 0 < y) (hne : 1 + sin y / u ≠ 0) (hne1 : u ≠ 0)
    (eu : u = √(f + (sin y) ^ 2) - sin y) :
    deriv (fun y ↦ √(f + (sin y) ^ 2) - sin y) y = (-cos y) / (1 + sin y / u) := by
  subst eu
  have hder : HasDerivAt (fun y ↦ √(f + (sin y) ^ 2) - sin y) _ y :=
    ((((hasDerivAt_id' _).sin.fun_pow 2).const_add f).sqrt (by positivity)).fun_sub (hasDerivAt_id' _).sin
  rw [hder.deriv]
  grind

/-- The height gained along the meniscus per decrease in tangent angle, in units of the Kelvin length, is sin y / (1 + sin y / u). With u = √(f + sin² y) − sin y, it equals sin y − sin² y / √(f + sin² y). -/
theorem height_integrand_eq_sin_sub_correction (f y u : ℝ) (hf : 0 < f) (hy : 0 < y) (hne : 1 + sin y / u ≠ 0) (hne1 : u ≠ 0)
    (hne2 : √(f + (sin y) ^ 2) ≠ 0) (eu : u = √(f + (sin y) ^ 2) - sin y) :
    sin y / (1 + sin y / u) = sin y - (sin y) ^ 2 / √(f + (sin y) ^ 2) := by
  subst eu
  grind

/-- For equal contact angles, the leading-order force 2π·Rs·ga·(2 cos t − Dg/rk) can be written as 4π·Rs·ga·cos t, its value at zero gap, times the factor 1 − Dg/(2·rk·cos t). -/
theorem equal_angle_force_factored (Dg Rs ga rk t : ℝ) (hDg : 0 < Dg) (hRs : 0 < Rs) (hga : 0 < ga) (hrk : 0 < rk)
    (ht : 0 < t) (hne : 2 * rk * cos t ≠ 0) :
    2 * π * Rs * ga * (2 * cos t - Dg / rk) = 4 * π * Rs * ga * cos t * (1 - Dg / (2 * rk * cos t)) := by
  grind

end CapillaryBridgeBetweenASphereAnd
